import Mathlib

/-!
# EWMA control of a polishing step with random-walk removal drift

A polishing step is to remove a thickness tg in each run. The amount removed is the removal rate times the polishing time, plus an offset that performs a random walk. Walk steps (variance q) and metrology errors (variance r) have zero mean, are white and are mutually uncorrelated. An exponentially weighted moving average (EWMA) of weight w estimates the offset from the readings, and the estimate sets the next polishing time. The removal error is the amount removed minus tg.

Spectra are sums of the autocovariances times e^(−inx) over all lags n, with x the angular frequency in radians per run. For a given run, x1 is the offset, m1 the estimate that set its polishing time, ep the metrology error of its reading, and et the walk step to the next run. The true removal rate is g times the rate the controller assumes.
-/

open Real

namespace EwmaControlOfAPolishingStep

/-- The derivative with respect to the weight w of the stationary removal error variance (q + w²r)/(w(2 − w)) is 2(rw² + qw − q)/(w²(2 − w)²). -/
theorem deriv_stationary_removal_error_variance (q r w : ℝ) (hq : 0 < q) (hr : 0 < r) (hw : 0 < w) (hne : w * (2 - w) ≠ 0)
    (hne1 : w ^ 2 * (2 - w) ^ 2 ≠ 0) :
    deriv (fun w ↦ (q + w ^ 2 * r) / (w * (2 - w))) w = 2 * (r * w ^ 2 + q * w - q) / (w ^ 2 * (2 - w) ^ 2) := by
  have hder : HasDerivAt (fun w ↦ (q + w ^ 2 * r) / (w * (2 - w))) _ w :=
    ((((hasDerivAt_id' _).fun_pow 2).mul_const r).const_add q).fun_div ((hasDerivAt_id' _).fun_mul ((hasDerivAt_id' _).const_sub 2)) hne
  rw [hder.deriv]
  ring

/-- If the walk-step variance q equals rw²/(1 − w), the spectrum of the errors with which the EWMA forecasts the offset readings has the value r/(1 − w), independent of the frequency x. -/
theorem forecast_error_spectrum_flat_at_optimal_weight (r w x : ℝ) (hr : 0 < r) (hw : 0 < w) (hne : 1 + (1 - w) ^ 2 - 2 * (1 - w) * cos x ≠ 0)
    (hne1 : 1 - w ≠ 0) :
    (r * w ^ 2 / (1 - w) + 2 * r - 2 * r * cos x) / (1 + (1 - w) ^ 2 - 2 * (1 - w) * cos x) = r / (1 - w) := by
  grind

/-- With a true removal rate g times the assumed one, the removal error of the next run is (1 − gw) times that of the present run, plus the walk step et, minus gw times the metrology error ep. -/
theorem removal_error_recursion_with_rate_mismatch (w x1 m1 tg et ep g : ℝ) (hw : 0 < w) (hg : 0 < g) :
    x1 + et - g * (m1 + w * (x1 - g * m1 + (g - 1) * tg + ep)) + (g - 1) * tg = (1 - g * w) * (x1 - g * m1 + (g - 1) * tg) + et - g * w * ep := by
  ring

end EwmaControlOfAPolishingStep
